import Mathlib

/-!
# Stationary current, affinity and Carnot value of a three-level absorption refrigerator

A qutrit with energies 0, ħ·oc, ħ(oc+ow) exchanges heat with cold (c, levels 0–1), work (w, 1–2) and hot (h, 0–2) reservoirs, weakly coupled and undriven. Its populations obey rate equations with upward rates uc, uw, uh and downward rates dc, dw, dh: u = G·n, d = G(n+1), with rate constants Gc, Gw, Gh and thermal occupations nc, nw, nh. The stationary populations are m0/D, m1/D, m2/D, where D = m0+m1+m2; Dn is D written in occupations. The affinity is aa = ln(uc·uw·dh/(dc·dw·uh)); uhA is uh expressed through aa, and JA is the stationary net probability current from 0 to 1. The temperatures are tcs, tws, ths; bc, bw, bh are the inverse temperatures 1/(k_B·T). The heat currents drawn from the cold and work reservoirs are qcs, qws; by the first law the hot one supplies −qcs−qws.
-/

open Real

namespace StationaryCurrentAffinityAndCarnotValue

/-- With the unnormalised populations m0 and m1, the net current from level 0 to level 1 equals the product of the rates around the cycle 0→1→2→0 minus the product for the reversed cycle. -/
theorem cold_current_eq_cycle_product_difference (uc uw uh dc dw dh m0 m1 : ℝ) (huc : 0 < uc) (huw : 0 < uw) (huh : 0 < uh) (hdc : 0 < dc)
    (hdw : 0 < dw) (hdh : 0 < dh) (em0 : m0 = dc * dw + dc * dh + uw * dh)
    (em1 : m1 = uc * dw + uc * dh + uh * dw) :
    uc * m0 - dc * m1 = uc * uw * dh - dc * dw * uh := by
  subst em1 em0
  ring

/-- With the unnormalised populations m1 and m2, the net current from level 1 to level 2 equals the same difference of cycle products, uc·uw·dh − dc·dw·uh. -/
theorem work_current_eq_cycle_product_difference (uc uw uh dc dw dh m1 m2 : ℝ) (huc : 0 < uc) (huw : 0 < uw) (huh : 0 < uh) (hdc : 0 < dc)
    (hdw : 0 < dw) (hdh : 0 < dh) (em1 : m1 = uc * dw + uc * dh + uh * dw)
    (em2 : m2 = uc * uw + uh * uw + uh * dc) :
    uw * m1 - dw * m2 = uc * uw * dh - dc * dw * uh := by
  subst em2 em1
  ring

/-- With the unnormalised populations m2 and m0, the net current from level 2 to level 0 also equals uc·uw·dh − dc·dw·uh. -/
theorem hot_current_eq_cycle_product_difference (uc uw uh dc dw dh m0 m2 : ℝ) (huc : 0 < uc) (huw : 0 < uw) (huh : 0 < uh) (hdc : 0 < dc)
    (hdw : 0 < dw) (hdh : 0 < dh) (em0 : m0 = dc * dw + dc * dh + uw * dh)
    (em2 : m2 = uc * uw + uh * uw + uh * dc) :
    dh * m2 - uh * m0 = uc * uw * dh - dc * dw * uh := by
  subst em2 em0
  ring

/-- Substituting u = G·n and d = G(n+1) for each reservoir in the normalisation m0 + m1 + m2 gives the expression Dn in the rate constants and occupations. -/
theorem normalisation_in_thermal_occupations (Gc Gw Gh nc nw nh Dn : ℝ) (hGc : 0 < Gc) (hGw : 0 < Gw) (hGh : 0 < Gh) (hnc : 0 < nc)
    (hnw : 0 < nw) (hnh : 0 < nh)
    (eDn : Dn = Gc * Gw * (1 + 2 * nc + nw + 3 * nc * nw) + Gc * Gh * (1 + 2 * nc + 2 * nh + 3 * nc * nh) + Gw * Gh * (nw + nh + 3 * nw * nh)) :
    Gc * (nc + 1) * (Gw * (nw + 1)) + Gc * (nc + 1) * (Gh * (nh + 1)) + Gw * nw * (Gh * (nh + 1)) + (Gc * nc * (Gw * (nw + 1)) + Gc * nc * (Gh * (nh + 1)) + Gh * nh * (Gw * (nw + 1))) + (Gc * nc * (Gw * nw) + Gh * nh * (Gw * nw) + Gh * nh * (Gc * (nc + 1))) = Dn := by
  subst eDn
  ring

/-- When all three rate constants equal Gc, the normalisation reduces to Gc²·(2 + 4nc + 2nw + 3nh + 3(nc·nw + nc·nh + nw·nh)). -/
theorem normalisation_for_equal_rate_constants (Gc nc nw nh : ℝ) (hGc : 0 < Gc) (hnc : 0 < nc) (hnw : 0 < nw) (hnh : 0 < nh) :
    Gc * Gc * (1 + 2 * nc + nw + 3 * nc * nw) + Gc * Gc * (1 + 2 * nc + 2 * nh + 3 * nc * nh) + Gc * Gc * (nw + nh + 3 * nw * nh) = Gc ^ 2 * (2 + 4 * nc + 2 * nw + 3 * nh + 3 * (nc * nw + nc * nh + nw * nh)) := by
  ring

/-- The stationary current JA equals the rate product of the reversed cycle, dc·dw·uhA, divided by the normalisation D and multiplied by exp(aa) − 1. -/
theorem current_eq_reverse_product_times_affinity_factor (uc uw dc dw dh aa uhA JA : ℝ) (huc : 0 < uc) (huw : 0 < uw) (hdc : 0 < dc)
    (hdw : 0 < dw) (hdh : 0 < dh) (euhA : uhA = uc * uw * dh * exp (-aa) / (dc * dw))
    (eJA : JA = (uc * (dc * dw + dc * dh + uw * dh) - dc * (uc * dw + uc * dh + uhA * dw)) / (dc * dw + dc * dh + uw * dh + (uc * dw + uc * dh + uhA * dw) + (uc * uw + uhA * uw + uhA * dc))) :
    JA = dc * dw * uhA / (dc * dw + dc * dh + uw * dh + (uc * dw + uc * dh + uhA * dw) + (uc * uw + uhA * uw + uhA * dc)) * (exp aa - 1) := by
  subst eJA euhA
  simp only [Real.exp_add, Real.exp_sub, Real.exp_neg]
  field_simp
  ring

/-- The stationary current JA equals the rate product of the forward cycle, uc·uw·dh, divided by the normalisation D and multiplied by 1 − exp(−aa). -/
theorem current_eq_forward_product_times_affinity_factor (uc uw dc dw dh aa uhA JA : ℝ) (huc : 0 < uc) (huw : 0 < uw) (hdc : 0 < dc)
    (hdw : 0 < dw) (hdh : 0 < dh) (euhA : uhA = uc * uw * dh * exp (-aa) / (dc * dw))
    (eJA : JA = (uc * (dc * dw + dc * dh + uw * dh) - dc * (uc * dw + uc * dh + uhA * dw)) / (dc * dw + dc * dh + uw * dh + (uc * dw + uc * dh + uhA * dw) + (uc * uw + uhA * uw + uhA * dc))) :
    JA = uc * uw * dh / (dc * dw + dc * dh + uw * dh + (uc * dw + uc * dh + uhA * dw) + (uc * uw + uhA * uw + uhA * dc)) * (1 - exp (-aa)) := by
  subst eJA euhA
  field_simp
  ring

/-- For bc ≠ bh, the affinity divided by ħ, written as bh·(oc + ow) − bc·oc − bw·ow, equals ow·(bc − bh) times the difference between the Carnot value (bh − bw)/(bc − bh) and the frequency ratio oc/ow. -/
theorem affinity_proportional_to_carnot_value_minus_frequency_ratio (oc ow bc bw bh : ℝ) (hoc : 0 < oc) (how : 0 < ow) (hbc : 0 < bc) (hbw : 0 < bw)
    (hbh : 0 < bh) (hne : bc - bh ≠ 0) :
    bh * (oc + ow) - bc * oc - bw * ow = ow * (bc - bh) * ((bh - bw) / (bc - bh) - oc / ow) := by
  field_simp
  ring

/-- For ths ≠ tcs, the Carnot value of the coefficient of performance, (1/ths − 1/tws)/(1/tcs − 1/ths), equals (1 − ths/tws)·tcs/(ths − tcs). -/
theorem carnot_value_in_temperatures (tcs ths tws : ℝ) (htcs : 0 < tcs) (hths : 0 < ths) (htws : 0 < tws)
    (hne : 1 / tcs - 1 / ths ≠ 0) (hne1 : ths - tcs ≠ 0) :
    (1 / ths - 1 / tws) / (1 / tcs - 1 / ths) = (1 - ths / tws) * tcs / (ths - tcs) := by
  field_simp

/-- For positive qcs and qws, with the hot reservoir supplying −qcs − qws, the entropy production of the three reservoirs in units of k_B equals (bh − bw)·qws − (bc − bh)·qcs. -/
theorem entropy_production_with_hot_current_eliminated (bc bw bh qcs qws : ℝ) (hbc : 0 < bc) (hbw : 0 < bw) (hbh : 0 < bh) (hqcs : 0 < qcs)
    (hqws : 0 < qws) :
    -(bc * qcs + bw * qws + bh * ((-qcs) - qws)) = (bh - bw) * qws - (bc - bh) * qcs := by
  ring

end StationaryCurrentAffinityAndCarnotValue
